import Mathlib

/-!
# Arrhenius extrapolation of crystallisation times in a fragile undercooled liquid

The crystallisation time t of a fragile undercooled liquid, in a fixed time unit, is assumed to follow ln t = A + Bs/(T − Zs) at temperature T, with constants A, Bs > 0 and Zs > 0. An Arrhenius line, the tangent to ln t as a function of y = 1/T, is drawn at a higher temperature T₁ and extrapolated down to a lower temperature Ts, with Zs < Ts < T₁. Here y1 = 1/T₁, and slope is the derivative of ln t with respect to y at y1. The dimensionless groups are b = Bs/Ts, th = Zs/Ts and r = T₁/Ts. Dl is the logarithm of the ratio of the crystallisation time at Ts to its Arrhenius estimate, written in these groups.
-/

open Real

namespace ArrheniusExtrapolationOfCrystallisationTimesIn

/-- The derivative of ln t with respect to reciprocal temperature, taken at y1, is Bs/(1 − Zs·y1)². -/
theorem arrhenius_tangent_slope (A Bs Zs y1 slope : ℝ) (hA : 0 < A) (hBs : 0 < Bs) (hZs : 0 < Zs) (hy1 : 0 < y1)
    (hne : 1 / y1 - Zs ≠ 0) (hne1 : (1 - Zs * y1) ^ 2 ≠ 0)
    (eslope : slope = deriv (fun y ↦ A + Bs / (1 / y - Zs)) y1) :
    slope = Bs / (1 - Zs * y1) ^ 2 := by
  subst eslope
  have hder : HasDerivAt (fun y ↦ A + Bs / (1 / y - Zs)) _ y1 :=
    ((hasDerivAt_const _ Bs).fun_div (((hasDerivAt_const _ 1).fun_div (hasDerivAt_id' _) (by positivity)).sub_const Zs) (by positivity)).const_add A
  rw [hder.deriv]
  field_simp
  ring

/-- At the lower temperature Ts, ln t minus the value of the Arrhenius tangent drawn at T₁ = r·Ts equals b·th/(1 − th) · ((r − 1)/(r − th))². -/
theorem log_time_minus_arrhenius_tangent (A Ts b th r Dl : ℝ) (hA : 0 < A) (hTs : 0 < Ts) (hb : 0 < b) (hth : 0 < th) (hr : 0 < r)
    (hne : 1 - th ≠ 0) (hne1 : r - th ≠ 0) (hne2 : 1 / (1 / Ts) - th * Ts ≠ 0)
    (hne3 : 1 / (1 / (r * Ts)) - th * Ts ≠ 0)
    (eDl : Dl = b * th / (1 - th) * ((r - 1) / (r - th)) ^ 2) :
    A + b * Ts / (1 / (1 / Ts) - th * Ts) - (A + b * Ts / (1 / (1 / (r * Ts)) - th * Ts) + deriv (fun y ↦ A + b * Ts / (1 / y - th * Ts)) (1 / (r * Ts)) * (1 / Ts - 1 / (r * Ts))) = Dl := by
  subst eDl
  have hder : HasDerivAt (fun y ↦ A + b * Ts / (1 / y - th * Ts)) _ (1 / (r * Ts)) :=
    ((hasDerivAt_const _ (b * Ts)).fun_div (((hasDerivAt_const _ 1).fun_div (hasDerivAt_id' _) (by positivity)).sub_const (th * Ts)) (by positivity)).const_add A
  rw [hder.deriv]
  field_simp
  ring

/-- With b and r fixed, the derivative with respect to th of the logarithmic ratio of the crystallisation time to its Arrhenius estimate is b·(1 − 1/r)² at th = 0. -/
theorem deriv_log_time_ratio_at_zero_th (b r : ℝ) (hb : 0 < b) (hr : 0 < r) (hne : r - 0 ≠ 0) :
    deriv (fun th ↦ b * th / (1 - th) * ((r - 1) / (r - th)) ^ 2) 0 = b * (1 - 1 / r) ^ 2 := by
  have hder : HasDerivAt (fun th ↦ b * th / (1 - th) * ((r - 1) / (r - th)) ^ 2) _ 0 :=
    (((hasDerivAt_id' _).const_mul b).fun_div ((hasDerivAt_id' _).const_sub 1) (by positivity)).fun_mul (((hasDerivAt_const _ (r - 1)).fun_div ((hasDerivAt_id' _).const_sub r) (by positivity)).fun_pow 2)
  rw [hder.deriv]
  field_simp
  ring

/-- When r = 2 − th, that is T₁ = 2·Ts − Zs, the logarithmic ratio of the crystallisation time to its Arrhenius estimate is one quarter of b·th/(1 − th). -/
theorem log_time_ratio_at_r_eq_two_sub_th (b th : ℝ) (hb : 0 < b) (hth : 0 < th) (hne : 1 - th ≠ 0) (hne1 : 2 - th - th ≠ 0) :
    b * th / (1 - th) * ((2 - th - 1) / (2 - th - th)) ^ 2 = b * th / (1 - th) / 4 := by
  field_simp
  ring

end ArrheniusExtrapolationOfCrystallisationTimesIn
